# In the Hubbard dimer's two-electron ground state, site entanglement falls from log 4 towards log 2 as repulsion grows

Put two electrons of opposite spin on two sites, with hopping $t=1$ and on-site repulsion $U$. At $U=0$ the ground state gives equal weight to four configurations: both electrons on site 1, both on site 2, and the two arrangements with one electron on each site. Seen alone, site 1 is then empty, up, down or doubly occupied with probability $1/4$ each, and its entropy is $\log 4$.

At $U=3$ the ground state is $(1,1,2,2)/\sqrt{10}$ in the same order, and the probabilities become $1/10, 2/5, 2/5, 1/10$. Repulsion removes the empty and doubly occupied states, so that in the limit only the choice between up and down is left, with entropy $\log 2$. The derivation below covers every $t>0$ and $U\ge 0$, with natural logarithms.

In Lean 4 with Mathlib:

```lean
import Mathlib

open Matrix Filter Topology

namespace HubbardDimerEntanglement

noncomputable section
```

## The dimer and its candidate ground state

Number the configurations 0 to 3: both electrons on site 1, both on site 2, up on 1 with down on 2, down on 1 with up on 2. The first two are called ionic and cost $U$; the last two are covalent and cost nothing. Each hop joins an ionic to a covalent configuration with amplitude $-t$, if the up-spin creation operator is always written first.

```lean
/-- The Hubbard dimer with two electrons of opposite spin, in the basis: both on site 1,
both on site 2, up on 1 and down on 2, down on 1 and up on 2. -/
def hamiltonian (t U : ℝ) : Matrix (Fin 4) (Fin 4) ℝ :=
  !![U, 0, -t, -t; 0, U, -t, -t; -t, -t, 0, 0; -t, -t, 0, 0]
```

The matrix acts on real amplitudes in the sector of zero spin projection. Its eigenvalues involve the energy scale

$$R=\sqrt{U^2+16t^2}.$$

```lean
/-- The energy scale `√(U² + 16 t²)` of the dimer. -/
def splitting (t U : ℝ) : ℝ := √(U ^ 2 + 16 * t ^ 2)
```

The lowest energy will turn out to be $E_0=(U-R)/2$.

```lean
/-- The energy `(U - √(U² + 16 t²)) / 2`. -/
def groundEnergy (t U : ℝ) : ℝ := (U - splitting t U) / 2
```

Write $e=(R-U)/2=-E_0$. The candidate ground state is $g=(e,e,2t,2t)$, left unnormalised.

```lean
/-- The candidate ground state, unnormalised, with equal ionic and equal covalent amplitudes. -/
def groundState (t U : ℝ) : Fin 4 → ℝ :=
  ![(splitting t U - U) / 2, (splitting t U - U) / 2, 2 * t, 2 * t]
```

## From a state to the probabilities on one site

To trace out site 2, arrange the amplitudes $x_0,\dots,x_3$ in a matrix $A$ whose rows are the local states of site 1 and whose columns are those of site 2, both in the order empty, up, down, double. Reordering the fermion operators by site could change the sign of an entry; this has no effect here, because only squares of the entries survive below.

```lean
/-- The amplitudes of a state as a matrix: rows are the local states of site 1, columns those
of site 2, in the order empty, up, down, doubly occupied. -/
def amplitude (x : Fin 4 → ℝ) : Matrix (Fin 4) (Fin 4) ℝ :=
  !![0, 0, 0, x 1; 0, 0, x 2, 0; 0, x 3, 0, 0; x 0, 0, 0, 0]
```

The density matrix of site 1 is $\rho=AA^{\mathsf T}/(x\cdot x)$, where the division normalises the state.

```lean
/-- The reduced density matrix of site 1: site 2 is traced out and the state normalised. -/
def siteDensity (x : Fin 4 → ℝ) : Matrix (Fin 4) (Fin 4) ℝ :=
  (x ⬝ᵥ x)⁻¹ • (amplitude x * (amplitude x)ᵀ)
```

The total weight of the two ionic configurations in the ground state will be

$$D=\tfrac12\left(1-\frac UR\right).$$

```lean
/-- The ionic weight `D = (1 - U / √(U² + 16 t²)) / 2`. -/
def ionicWeight (t U : ℝ) : ℝ := (1 - U / splitting t U) / 2
```

The corresponding site probabilities are $D/2,\ (1-D)/2,\ (1-D)/2,\ D/2$.

```lean
/-- The four probabilities of a site being empty, up, down or doubly occupied. -/
def siteProb (t U : ℝ) : Fin 4 → ℝ :=
  ![ionicWeight t U / 2, (1 - ionicWeight t U) / 2, (1 - ionicWeight t U) / 2,
    ionicWeight t U / 2]
```

The entropy is $S=-\sum_i p_i\log p_i$ over these four numbers. It is defined from the probabilities; once $\rho$ is shown to be diagonal with these entries, it is the entanglement entropy of the site.

```lean
/-- The entropy `-∑ p log p` of the four site probabilities. -/
def siteEntropy (t U : ℝ) : ℝ := ∑ i, Real.negMulLog (siteProb t U i)
```

## The ground state is derived, not assumed

All the algebra rests on $R^2=U^2+16t^2$.

```lean
lemma splitting_sq (t U : ℝ) : splitting t U ^ 2 = U ^ 2 + 16 * t ^ 2 :=
  Real.sq_sqrt (by positivity)
```

For $t>0$ this gives $R^2>U^2$, hence $R>|U|$. In particular $R>0$ and $e>0$.

```lean
lemma abs_lt_splitting {t : ℝ} (ht : 0 < t) (U : ℝ) : |U| < splitting t U := by
  refine abs_lt_of_sq_lt_sq ?_ (Real.sqrt_nonneg _)
  rw [splitting_sq]
  have : 0 < t ^ 2 := by positivity
  linarith
```

Applying the Hamiltonian $H$ to a general vector gives

$$Hx=\bigl(Ux_0-t(x_2+x_3),\;Ux_1-t(x_2+x_3),\;-t(x_0+x_1),\;-t(x_0+x_1)\bigr).$$

```lean
lemma hamiltonian_mulVec (t U : ℝ) (x : Fin 4 → ℝ) :
    hamiltonian t U *ᵥ x = ![U * x 0 - t * (x 2 + x 3), U * x 1 - t * (x 2 + x 3),
      -t * (x 0 + x 1), -t * (x 0 + x 1)] := by
  ext i
  fin_cases i <;> simp [hamiltonian, mulVec, dotProduct, Fin.sum_univ_four] <;> ring
```

For $x=g$ the ionic components are $Ue-4t^2$. Since $e(e+U)=(R-U)(R+U)/4=4t^2$, they equal $-e^2=E_0e$. The covalent components are $-2te=E_0\cdot 2t$. So $Hg=E_0g$; the two identities are `h0` and `h2`.

```lean
/-- The Hamiltonian maps the vector `groundState` to `groundEnergy` times itself. -/
theorem groundState_eigen (t U : ℝ) :
    hamiltonian t U *ᵥ groundState t U = groundEnergy t U • groundState t U := by
  have hR := splitting_sq t U
  have h0 : U * ((splitting t U - U) / 2) - t * (2 * t + 2 * t)
      = (U - splitting t U) / 2 * ((splitting t U - U) / 2) := by
    linear_combination hR / 4
  have h2 : -t * ((splitting t U - U) / 2 + (splitting t U - U) / 2)
      = (U - splitting t U) / 2 * (2 * t) := by ring
  rw [hamiltonian_mulVec]
  ext i
  fin_cases i
  · exact h0
  · exact h0
  · exact h2
  · exact h2
```

An eigenvector need not be the lowest one. For any $x$,

$$x\cdot Hx=U(x_0^2+x_1^2)-2t(x_0+x_1)(x_2+x_3).$$

Subtract $E_0\,x\cdot x=-e\,x\cdot x$, multiply by $2e=R-U$, and replace $e(e+U)$ by $4t^2$:

$$8t^2(x_0^2+x_1^2)+2e^2(x_2^2+x_3^2)-4te(x_0+x_1)(x_2+x_3).$$

This is the sum of squares

$$[2t(x_0-x_1)]^2+[e(x_2-x_3)]^2+[2t(x_0+x_1)-e(x_2+x_3)]^2.$$

In the code, `linear_combination` makes the replacement through `splitting_sq`.

```lean
/-- The energy of any state above `groundEnergy`, times a common factor, is a sum of squares. -/
theorem excess_energy (t U : ℝ) (x : Fin 4 → ℝ) :
    (splitting t U - U) * (x ⬝ᵥ hamiltonian t U *ᵥ x - groundEnergy t U * (x ⬝ᵥ x))
      = (2 * t * (x 0 - x 1)) ^ 2 + ((splitting t U - U) / 2 * (x 2 - x 3)) ^ 2
        + (2 * t * (x 0 + x 1) - (splitting t U - U) / 2 * (x 2 + x 3)) ^ 2 := by
  have h1 : x ⬝ᵥ hamiltonian t U *ᵥ x
      = U * (x 0 ^ 2 + x 1 ^ 2) - 2 * t * (x 0 + x 1) * (x 2 + x 3) := by
    rw [hamiltonian_mulVec]
    simp [dotProduct, Fin.sum_univ_four]
    ring
  have h2 : x ⬝ᵥ x = x 0 ^ 2 + x 1 ^ 2 + x 2 ^ 2 + x 3 ^ 2 := by
    simp only [dotProduct, Fin.sum_univ_four]
    ring
  rw [h1, h2, groundEnergy]
  linear_combination ((x 0 ^ 2 + x 1 ^ 2) / 2) * splitting_sq t U
```

As $2e>0$, no state has mean energy below $E_0$. If a state reaches $E_0$, all three squares vanish: $x_0=x_1$, $x_2=x_3$ and $2tx_0=ex_2$. Hence $x=cg$ with $c=x_2/(2t)$, and the ground state is unique up to a factor within this sector. The two states with parallel spins, which the matrix leaves out, have energy $0>E_0$.

```lean
/-- No state has a lower mean energy than `groundEnergy`, and every state that reaches it is a
multiple of `groundState`. -/
theorem groundState_minimal {t : ℝ} (ht : 0 < t) (U : ℝ) (x : Fin 4 → ℝ) :
    groundEnergy t U * (x ⬝ᵥ x) ≤ x ⬝ᵥ hamiltonian t U *ᵥ x ∧
    (x ⬝ᵥ hamiltonian t U *ᵥ x = groundEnergy t U * (x ⬝ᵥ x) →
      ∃ c : ℝ, x = c • groundState t U) := by
  have he : 0 < splitting t U - U := by
    linarith [abs_lt_splitting ht U, le_abs_self U]
  have hx := excess_energy t U x
  constructor
  · have h : 0 ≤ (splitting t U - U) *
        (x ⬝ᵥ hamiltonian t U *ᵥ x - groundEnergy t U * (x ⬝ᵥ x)) := by
      rw [hx]; positivity
    linarith [nonneg_of_mul_nonneg_right h he]
  · intro h
    rw [h, sub_self, mul_zero] at hx
    -- each of the three squares vanishes
    have q1 := sq_nonneg (2 * t * (x 0 - x 1))
    have q2 := sq_nonneg ((splitting t U - U) / 2 * (x 2 - x 3))
    have q3 := sq_nonneg (2 * t * (x 0 + x 1) - (splitting t U - U) / 2 * (x 2 + x 3))
    have z1 : 2 * t * (x 0 - x 1) = 0 := pow_eq_zero_iff two_ne_zero |>.mp (by linarith)
    have z2 : (splitting t U - U) / 2 * (x 2 - x 3) = 0 :=
      pow_eq_zero_iff two_ne_zero |>.mp (by linarith)
    have z3 : 2 * t * (x 0 + x 1) - (splitting t U - U) / 2 * (x 2 + x 3) = 0 :=
      pow_eq_zero_iff two_ne_zero |>.mp (by linarith)
    have h01 : x 1 = x 0 := by
      have := (mul_eq_zero.mp z1).resolve_left (by positivity)
      linarith
    have h23 : x 3 = x 2 := by
      have := (mul_eq_zero.mp z2).resolve_left (by positivity)
      linarith
    have ht2 : 2 * t ≠ 0 := by positivity
    have c0 : x 0 = x 2 / (2 * t) * ((splitting t U - U) / 2) := by
      rw [div_mul_eq_mul_div, eq_div_iff ht2]
      linear_combination z3 / 2 - t * h01 + (splitting t U - U) / 4 * h23
    have c2 : x 2 = x 2 / (2 * t) * (2 * t) := (div_mul_cancel₀ _ ht2).symm
    refine ⟨x 2 / (2 * t), ?_⟩
    ext i
    fin_cases i
    · exact c0
    · exact h01.trans c0
    · exact c2
    · exact h23.trans c2
```

## The site density matrix

Each row and each column of $A$ holds one amplitude, so $AA^{\mathsf T}$ is diagonal with entries $x_1^2,x_2^2,x_3^2,x_0^2$ (`hA`). The squared norm of $g$ is

$$2e^2+8t^2=2e^2+2e(e+U)=2eR=R(R-U),$$

which is `hN`. The normalised weights are therefore

$$\frac{e^2}{R(R-U)}=\frac{R-U}{4R}=\frac D2,\qquad \frac{4t^2}{R(R-U)}=\frac{R+U}{4R}=\frac{1-D}2,$$

proved as `h1` and `h2`.

```lean
/-- For `t > 0`, the reduced density matrix of site 1 in `groundState` is diagonal, with entries
`D/2, (1-D)/2, (1-D)/2, D/2`. -/
theorem siteDensity_groundState {t : ℝ} (ht : 0 < t) (U : ℝ) :
    siteDensity (groundState t U) = diagonal (siteProb t U) := by
  have hR := splitting_sq t U
  have hlt := abs_lt_splitting ht U
  have hR0 : splitting t U ≠ 0 := by linarith [abs_nonneg U] |> ne_of_gt
  have he : splitting t U - U ≠ 0 := ne_of_gt (by linarith [le_abs_self U])
  have hA : ∀ x : Fin 4 → ℝ, amplitude x * (amplitude x)ᵀ
      = diagonal ![x 1 ^ 2, x 2 ^ 2, x 3 ^ 2, x 0 ^ 2] := by
    intro x
    ext i j
    fin_cases i <;> fin_cases j <;>
      simp [amplitude, Matrix.mul_apply, Fin.sum_univ_four, sq]
  have hN : groundState t U ⬝ᵥ groundState t U
      = splitting t U * (splitting t U - U) := by
    simp only [dotProduct, Fin.sum_univ_four]
    change (splitting t U - U) / 2 * ((splitting t U - U) / 2)
      + (splitting t U - U) / 2 * ((splitting t U - U) / 2)
      + 2 * t * (2 * t) + 2 * t * (2 * t) = _
    linear_combination -hR / 2
  have h1 : (splitting t U * (splitting t U - U))⁻¹ * ((splitting t U - U) / 2) ^ 2
      = ionicWeight t U / 2 := by
    unfold ionicWeight
    field_simp
    try ring
  have h2 : (splitting t U * (splitting t U - U))⁻¹ * (2 * t) ^ 2
      = (1 - ionicWeight t U) / 2 := by
    have h4 : (2 * t) ^ 2 = (splitting t U - U) * (splitting t U + U) / 4 := by
      linear_combination -hR / 4
    rw [h4]
    unfold ionicWeight
    field_simp
    try ring
  rw [siteDensity, hA, hN, ← Matrix.diagonal_smul]
  congr 1
  ext i
  fin_cases i
  · exact h1
  · exact h2
  · exact h2
  · exact h1
```

## One variable is enough

Let $\eta(x)=-x\log x$ with $\eta(0)=0$. Then $\eta(x/2)=\eta(x)/2+(x/2)\log 2$. In the sum, $D/2$ and $(1-D)/2$ each occur twice, so

$$S=\eta(D)+\eta(1-D)+\log 2=\log 2+h(D),$$

where $h$ is the binary entropy. The $\log 2$ is the choice within each pair (empty or double, up or down), and $h(D)$ is the uncertainty about which pair occurs.

```lean
/-- The site entropy is `log 2` plus the binary entropy of the ionic weight. -/
theorem siteEntropy_eq (t U : ℝ) :
    siteEntropy t U = Real.log 2 + Real.binEntropy (ionicWeight t U) := by
  have h : ∀ x : ℝ, Real.negMulLog (x / 2) = Real.negMulLog x / 2 + x / 2 * Real.log 2 := by
    intro x
    by_cases hx : x = 0
    · simp [hx]
    · rw [Real.negMulLog, Real.negMulLog, Real.log_div hx two_ne_zero]
      ring
  simp only [siteEntropy, Fin.sum_univ_four]
  change Real.negMulLog (ionicWeight t U / 2) + Real.negMulLog ((1 - ionicWeight t U) / 2)
    + Real.negMulLog ((1 - ionicWeight t U) / 2) + Real.negMulLog (ionicWeight t U / 2) = _
  rw [Real.binEntropy_eq_negMulLog_add_negMulLog_one_sub, h (ionicWeight t U),
    h (1 - ionicWeight t U)]
  ring
```

Changing $U$ to $-U$ leaves $R$ alone and turns $D$ into $1-D$. Since $h(D)=h(1-D)$, the entropy is even in $U$.

```lean
/-- Attractive and repulsive interactions of equal strength give the same site entropy. -/
theorem siteEntropy_neg (t U : ℝ) : siteEntropy t (-U) = siteEntropy t U := by
  have h : ionicWeight t (-U) = 1 - ionicWeight t U := by
    unfold ionicWeight splitting
    rw [neg_sq]
    ring
  rw [siteEntropy_eq, siteEntropy_eq, h, Real.binEntropy_one_sub]
```

This shows what fails without $U\ge0$: at $t=1$ the values $U=-3$ and $U=3$ give the same entropy, so $S$ is not strictly decreasing on the whole line. The hopping must also be nonzero: at $t=0$ the formulas give $D=0$ and $S=\log 2$ for every $U>0$, with no decrease, and the ground state is then no longer unique. The sign of $t$ does not affect the entropy, since only $t^2$ enters $R$.

## How the ionic weight responds to repulsion

For $U\ge0$ we have $0\le U/R\le1$, hence $0\le D\le\tfrac12$. This is the interval on which $h$ increases.

```lean
lemma ionicWeight_mem {t U : ℝ} (ht : 0 < t) (hU : 0 ≤ U) :
    ionicWeight t U ∈ Set.Icc (0 : ℝ) 2⁻¹ := by
  have hlt := abs_lt_splitting ht U
  rw [abs_of_nonneg hU] at hlt
  have h1 : U / splitting t U ≤ 1 := (div_le_one (by linarith)).mpr hlt.le
  have h0 : 0 ≤ U / splitting t U := div_nonneg hU (by linarith)
  unfold ionicWeight
  constructor <;> linarith
```

Now let $0\le U<V$, with scales $R_U$ and $R_V$. The claim $U/R_U<V/R_V$ means $UR_V<VR_U$. Both sides are nonnegative, so their squares may be compared:

$$U^2(V^2+16t^2)<V^2(U^2+16t^2)\iff 16t^2U^2<16t^2V^2,$$

which is true. So $D$ strictly decreases.

```lean
/-- The ionic weight of the ground state strictly decreases with the repulsion. -/
theorem ionicWeight_strictAntiOn {t : ℝ} (ht : 0 < t) :
    StrictAntiOn (ionicWeight t) (Set.Ici 0) := by
  intro U hU V hV hUV
  have hU' : 0 ≤ U := hU
  have hV' : 0 ≤ V := hV
  have pU : 0 < splitting t U := (abs_nonneg U).trans_lt (abs_lt_splitting ht U)
  have pV : 0 < splitting t V := (abs_nonneg V).trans_lt (abs_lt_splitting ht V)
  have h : U / splitting t U < V / splitting t V := by
    rw [div_lt_div_iff₀ pU pV]
    -- compare the squares of both sides
    refine lt_of_pow_lt_pow_left₀ 2 (by positivity) ?_
    rw [mul_pow, mul_pow, splitting_sq, splitting_sq]
    have hsq : U ^ 2 < V ^ 2 := by nlinarith
    have ht2 : 0 < t ^ 2 := by positivity
    nlinarith [mul_pos (sub_pos.mpr hsq) ht2]
  unfold ionicWeight
  linarith
```

For the limit, $R\le U+4t$ because $(U+4t)^2=R^2+8tU$. Thus, for $U>0$,

$$0\le D=\frac{R-U}{2R}\le\frac{2t}{R}\le\frac{2t}{U},$$

and $D$ is squeezed to zero.

```lean
/-- The ionic weight of the ground state vanishes in the limit of strong repulsion. -/
theorem ionicWeight_tendsto {t : ℝ} (ht : 0 < t) :
    Tendsto (ionicWeight t) atTop (𝓝 0) := by
  have hlim : Tendsto (fun U : ℝ => 2 * t / U) atTop (𝓝 0) :=
    tendsto_const_nhds.div_atTop tendsto_id
  refine tendsto_of_tendsto_of_tendsto_of_le_of_le' tendsto_const_nhds hlim ?_ ?_
  · filter_upwards [eventually_ge_atTop (0 : ℝ)] with U hU
    exact (ionicWeight_mem ht hU).1
  · filter_upwards [eventually_gt_atTop (0 : ℝ)] with U hU
    have hlt := abs_lt_splitting ht U
    rw [abs_of_pos hU] at hlt
    have pR : 0 < splitting t U := hU.trans hlt
    have hup : splitting t U ≤ U + 4 * t := by
      refine le_of_sq_le_sq ?_ (by positivity)
      rw [splitting_sq]
      nlinarith [mul_pos hU ht]
    have hD : ionicWeight t U = (splitting t U - U) / (2 * splitting t U) := by
      unfold ionicWeight
      field_simp
    rw [hD, div_le_div_iff₀ (by positivity) hU]
    nlinarith [mul_nonneg (sub_nonneg.mpr hup) hU.le, mul_pos ht (sub_pos.mpr hlt)]
```

## From log 4 towards log 2

The function $h$ is strictly increasing on $[0,\tfrac12]$ and $D$ is strictly decreasing, so $S=\log2+h(D)$ is strictly decreasing in $U\ge0$. At $U=0$, $D=\tfrac12$ and $S=\log2+\log2=\log4$. As $U\to\infty$, continuity of $h$ gives $S\to\log2+h(0)=\log2$.

In the theorem, `StrictAntiOn (siteEntropy t) (Set.Ici 0)` says that the entropy strictly decreases on $U\ge0$ at fixed $t$, and `Tendsto` along `atTop` is the limit $U\to\infty$. Monotonicity and continuity of $h$ come from Mathlib.

```lean
/-- The site entropy of the Hubbard dimer strictly decreases with the repulsion `U ≥ 0`, equals
`log 4` at `U = 0` and tends to `log 2` as `U` tends to infinity. -/
theorem siteEntropy_main {t : ℝ} (ht : 0 < t) :
    StrictAntiOn (siteEntropy t) (Set.Ici 0) ∧ siteEntropy t 0 = Real.log 4 ∧
      Tendsto (siteEntropy t) atTop (𝓝 (Real.log 2)) := by
  refine ⟨?_, ?_, ?_⟩
  · intro U hU V hV hUV
    have h := Real.binEntropy_strictMonoOn (ionicWeight_mem ht hV) (ionicWeight_mem ht hU)
      (ionicWeight_strictAntiOn ht hU hV hUV)
    rw [siteEntropy_eq, siteEntropy_eq]
    linarith
  · have h0 : ionicWeight t 0 = 2⁻¹ := by
      unfold ionicWeight
      rw [zero_div]
      norm_num
    rw [siteEntropy_eq, h0, Real.binEntropy_two_inv, show (4 : ℝ) = 2 * 2 by norm_num,
      Real.log_mul two_ne_zero two_ne_zero]
  · have h := (Real.binEntropy_continuous.tendsto 0).comp (ionicWeight_tendsto ht)
    rw [Real.binEntropy_zero] at h
    have h' := h.const_add (Real.log 2)
    rw [add_zero] at h'
    exact h'.congr fun U => (siteEntropy_eq t U).symm

end

end HubbardDimerEntanglement
```

For electronic structure, this two-site model at zero temperature warns against reading a large site entropy as strong correlation: the entropy is largest at $U=0$, where the ground state is a single Slater determinant. The result concerns the symmetric dimer only; a potential difference between the sites or a longer chain needs a separate calculation.

```lean
#print axioms HubbardDimerEntanglement.groundState_minimal
#print axioms HubbardDimerEntanglement.siteDensity_groundState
#print axioms HubbardDimerEntanglement.siteEntropy_neg
#print axioms HubbardDimerEntanglement.siteEntropy_main
```

```
'HubbardDimerEntanglement.groundState_minimal' depends on axioms: [propext, Classical.choice, Quot.sound]
'HubbardDimerEntanglement.siteDensity_groundState' depends on axioms: [propext, Classical.choice, Quot.sound]
'HubbardDimerEntanglement.siteEntropy_neg' depends on axioms: [propext, Classical.choice, Quot.sound]
'HubbardDimerEntanglement.siteEntropy_main' depends on axioms: [propext, Classical.choice, Quot.sound]
```
